import Mathlib

/-!
# Steady particle level in a mixed room with filtered recirculation

Outside air passes a prefilter, mixes with return air from a well-mixed room, and enters the room through a final filter. Air density and all parameters are constant. Particles of one size class do not coagulate, bypass filters or, unless stated, deposit; transit takes no time.

Q is the supply flow (volume per time), mf its outside-air fraction, q = mf·Q the outside flow, V the room volume, and G the number of particles released in the room per time. P0 and P are the penetrations (downstream over upstream concentration) of prefilter and final filter, and D = 1 − P(1 − mf).

Concentrations are particles per volume: Co outside, Cst in the steady room without deposition, Cfix the same level written with q, Ci initially, Ct at time t, and Ctar the target. kap is the deposition loss rate per particle.
-/

open Real

namespace SteadyParticleLevelInAMixed

/-- At the concentration Cst, particle release plus supply through the final filter equals removal with the air leaving the room. -/
theorem steady_level_satisfies_room_balance (P P0 mf G Q Co D Cst : ℝ) (hP : 0 < P) (hP0 : 0 < P0) (hmf : 0 < mf) (hG : 0 < G)
    (hQ : 0 < Q) (hCo : 0 < Co) (hne : Q * D ≠ 0) (eD : D = 1 - P * (1 - mf))
    (eCst : Cst = (G + mf * P * P0 * Q * Co) / (Q * D)) :
    G + Q * P * ((1 - mf) * Cst + mf * P0 * Co) = Q * Cst := by
  subst eCst eD
  grind

/-- The exponential approach from Ci to Cst satisfies the room's particle balance: V times the time derivative of the concentration equals release plus supply minus removal. -/
theorem exponential_transient_satisfies_room_balance (P P0 mf G Q Co V t Ci D Cst Ct : ℝ) (hP : 0 < P) (hP0 : 0 < P0) (hmf : 0 < mf)
    (hG : 0 < G) (hQ : 0 < Q) (hCo : 0 < Co) (hV : 0 < V) (ht : 0 < t) (hCi : 0 < Ci)
    (hne : Q * D ≠ 0) (hne1 : Q * (1 - P * (1 - mf)) ≠ 0) (eD : D = 1 - P * (1 - mf))
    (eCst : Cst = (G + mf * P * P0 * Q * Co) / (Q * D))
    (eCt : Ct = Cst + (Ci - Cst) * exp ((-Q) * D * t / V)) :
    V * deriv (fun t ↦ (G + mf * P * P0 * Q * Co) / (Q * (1 - P * (1 - mf))) + (Ci - (G + mf * P * P0 * Q * Co) / (Q * (1 - P * (1 - mf)))) * exp ((-Q) * (1 - P * (1 - mf)) * t / V)) t = G + Q * P * ((1 - mf) * Ct + mf * P0 * Co) - Q * Ct := by
  subst eCt eCst eD
  have hder : HasDerivAt (fun t ↦ (G + mf * P * P0 * Q * Co) / (Q * (1 - P * (1 - mf))) + (Ci - (G + mf * P * P0 * Q * Co) / (Q * (1 - P * (1 - mf)))) * exp ((-Q) * (1 - P * (1 - mf)) * t / V)) _ t :=
    ((((hasDerivAt_id' _).const_mul ((-Q) * (1 - P * (1 - mf)))).div_const V).exp.const_mul (Ci - (G + mf * P * P0 * Q * Co) / (Q * (1 - P * (1 - mf))))).const_add ((G + mf * P * P0 * Q * Co) / (Q * (1 - P * (1 - mf))))
  rw [hder.deriv]
  grind

/-- At time zero, the exponential expression for the room concentration equals Ci. -/
theorem transient_starts_at_initial_concentration (P P0 mf G Q Co V Ci : ℝ) (hP : 0 < P) (hP0 : 0 < P0) (hmf : 0 < mf) (hG : 0 < G)
    (hQ : 0 < Q) (hCo : 0 < Co) (hV : 0 < V) (hCi : 0 < Ci)
    (hne : Q * (1 - P * (1 - mf)) ≠ 0) :
    (G + mf * P * P0 * Q * Co) / (Q * (1 - P * (1 - mf))) + (Ci - (G + mf * P * P0 * Q * Co) / (Q * (1 - P * (1 - mf)))) * exp ((-Q) * (1 - P * (1 - mf)) * 0 / V) = Ci := by
  norm_num

/-- For particles released in the room, the exhausted fraction mf/D and the fraction captured by the final filter, (1 − mf)(1 − P)/D, add up to 1. -/
theorem exhausted_and_captured_fractions_sum_to_one (P mf D : ℝ) (hP : 0 < P) (hmf : 0 < mf) (hne : D ≠ 0) (eD : D = 1 - P * (1 - mf)) :
    mf / D + (1 - mf) * (1 - P) / D = 1 := by
  subst eD
  field_simp
  ring

/-- At the concentration Cst, release in the room plus entry with prefiltered outside air equals removal by the exhaust plus capture in the final filter. -/
theorem steady_level_satisfies_whole_system_balance (P P0 mf G Q Co D Cst : ℝ) (hP : 0 < P) (hP0 : 0 < P0) (hmf : 0 < mf) (hG : 0 < G)
    (hQ : 0 < Q) (hCo : 0 < Co) (hne : Q * D ≠ 0) (eD : D = 1 - P * (1 - mf))
    (eCst : Cst = (G + mf * P * P0 * Q * Co) / (Q * D)) :
    G + mf * Q * P0 * Co = mf * Q * Cst + (1 - P) * Q * ((1 - mf) * Cst + mf * P0 * Co) := by
  subst eCst eD
  grind

/-- The derivative of the steady concentration with respect to the final-filter penetration P, with the other parameters fixed, is ((1 − mf)G/Q + mf·P0·Co)/D². -/
theorem deriv_steady_level_wrt_final_filter_penetration (P P0 mf G Q Co D : ℝ) (hP : 0 < P) (hP0 : 0 < P0) (hmf : 0 < mf) (hG : 0 < G)
    (hQ : 0 < Q) (hCo : 0 < Co) (hne : Q * (1 - P * (1 - mf)) ≠ 0) (hne1 : D ^ 2 ≠ 0)
    (eD : D = 1 - P * (1 - mf)) :
    deriv (fun P ↦ (G + mf * P * P0 * Q * Co) / (Q * (1 - P * (1 - mf)))) P = ((1 - mf) * G / Q + mf * P0 * Co) / D ^ 2 := by
  subst eD
  have hder : HasDerivAt (fun P ↦ (G + mf * P * P0 * Q * Co) / (Q * (1 - P * (1 - mf)))) _ P :=
    ((((((hasDerivAt_id' _).const_mul mf).mul_const P0).mul_const Q).mul_const Co).const_add G).fun_div ((((hasDerivAt_id' _).mul_const (1 - mf)).const_sub 1).const_mul Q) hne
  rw [hder.deriv]
  field_simp
  ring

/-- The derivative of the steady concentration with respect to the outside-air fraction mf, at fixed supply flow, is P(P0·Co(1 − P) − G/Q)/D². -/
theorem deriv_steady_level_wrt_outside_air_fraction (P P0 mf G Q Co D : ℝ) (hP : 0 < P) (hP0 : 0 < P0) (hmf : 0 < mf) (hG : 0 < G)
    (hQ : 0 < Q) (hCo : 0 < Co) (hne : Q * (1 - P * (1 - mf)) ≠ 0) (hne1 : D ^ 2 ≠ 0)
    (eD : D = 1 - P * (1 - mf)) :
    deriv (fun mf ↦ (G + mf * P * P0 * Q * Co) / (Q * (1 - P * (1 - mf)))) mf = P * (P0 * Co * (1 - P) - G / Q) / D ^ 2 := by
  subst eD
  have hder : HasDerivAt (fun mf ↦ (G + mf * P * P0 * Q * Co) / (Q * (1 - P * (1 - mf)))) _ mf :=
    ((((((hasDerivAt_id' _).mul_const P).mul_const P0).mul_const Q).mul_const Co).const_add G).fun_div (((((hasDerivAt_id' _).const_sub 1).const_mul P).const_sub 1).const_mul Q) hne
  rw [hder.deriv]
  field_simp
  ring

/-- With the outside-air fraction held fixed, the supply flow G/(Ctar·D − mf·P·P0·Co) makes the steady concentration formula equal the target Ctar. -/
theorem supply_flow_for_target_at_fixed_outside_fraction (P P0 mf G Co Ctar D : ℝ) (hP : 0 < P) (hP0 : 0 < P0) (hmf : 0 < mf) (hG : 0 < G)
    (hCo : 0 < Co) (hCtar : 0 < Ctar)
    (hne : G / (Ctar * D - mf * P * P0 * Co) * (1 - P * (1 - mf)) ≠ 0)
    (hne1 : Ctar * D - mf * P * P0 * Co ≠ 0) (eD : D = 1 - P * (1 - mf)) :
    (G + mf * P * P0 * (G / (Ctar * D - mf * P * P0 * Co)) * Co) / (G / (Ctar * D - mf * P * P0 * Co) * (1 - P * (1 - mf))) = Ctar := by
  subst eD
  grind

/-- Putting mf = q/Q into the steady concentration formula gives (G + P·P0·q·Co)/(Q(1 − P) + P·q). -/
theorem steady_level_in_terms_of_outside_flow (P P0 G Q Co q Cfix : ℝ) (hP : 0 < P) (hP0 : 0 < P0) (hG : 0 < G) (hQ : 0 < Q)
    (hCo : 0 < Co) (hq : 0 < q) (hne : Q * (1 - P) + P * q ≠ 0)
    (hne1 : Q * (1 - P * (1 - q / Q)) ≠ 0)
    (eCfix : Cfix = (G + P * P0 * q * Co) / (Q * (1 - P) + P * q)) :
    (G + q / Q * P * P0 * Q * Co) / (Q * (1 - P * (1 - q / Q))) = Cfix := by
  subst eCfix
  field_simp
  ring

/-- With the outside flow q held fixed, the supply flow ((G + P·P0·q·Co)/Ctar − P·q)/(1 − P) makes the steady concentration formula equal the target Ctar. -/
theorem supply_flow_for_target_at_fixed_outside_flow (P P0 G Co Ctar q : ℝ) (hP : 0 < P) (hP0 : 0 < P0) (hG : 0 < G) (hCo : 0 < Co)
    (hCtar : 0 < Ctar) (hq : 0 < q)
    (hne : ((G + P * P0 * q * Co) / Ctar - P * q) / (1 - P) * (1 - P) + P * q ≠ 0)
    (hne1 : 1 - P ≠ 0) :
    (G + P * P0 * q * Co) / (((G + P * P0 * q * Co) / Ctar - P * q) / (1 - P) * (1 - P) + P * q) = Ctar := by
  grind

/-- With deposition at the rate constant kap, the steady concentration equals the deposition-free value Cst divided by 1 + kap·V/(Q·D). -/
theorem steady_level_with_deposition (P P0 mf G Q Co V kap D Cst : ℝ) (hP : 0 < P) (hP0 : 0 < P0) (hmf : 0 < mf) (hG : 0 < G)
    (hQ : 0 < Q) (hCo : 0 < Co) (hV : 0 < V) (hkap : 0 < kap) (hne : Q * D ≠ 0)
    (hne1 : Q * D + kap * V ≠ 0) (hne2 : 1 + kap * V / (Q * D) ≠ 0)
    (eD : D = 1 - P * (1 - mf)) (eCst : Cst = (G + mf * P * P0 * Q * Co) / (Q * D)) :
    (G + mf * P * P0 * Q * Co) / (Q * D + kap * V) = Cst / (1 + kap * V / (Q * D)) := by
  subst eCst eD
  grind

end SteadyParticleLevelInAMixed
